import Mathlib

/-!
# Circuit algebra of IMPLY and NOR gates made of magnetic tunnel junctions

Magnetic tunnel junctions store bits as a low resistance ron or a high resistance roff, both taken as independent of voltage. In the IMPLY gate, junctions P and Q are driven by the voltages uc and us and join at a node, which is grounded through the resistance g. The voltage ut is the threshold for switching from high to low resistance, and node10 is the node voltage with P low and Q high. In the NOR gate, n parallel inputs, m of them low, are in series with a line and an output junction that starts low and should switch to high if any input is low. Here q is the ratio of high to low resistance, et is the largest fraction of its threshold voltage allowed on a junction that must hold, and la is the line resistance at the far end divided by ron.
-/

open Real

namespace CircuitAlgebraOfImplyAndNor

/-- With P low and Q high, the stated node voltage makes the currents arriving through the two junctions add up to the current through the ground resistor. -/
theorem imply_node_voltage_satisfies_current_balance (ron roff g us uc node10 : ℝ) (hron : 0 < ron) (hroff : 0 < roff) (hg : 0 < g)
    (hus : 0 < us) (huc : 0 < uc)
    (enode10 : node10 = (uc / ron + us / roff) / (1 / ron + 1 / roff + 1 / g)) :
    (uc - node10) / ron + (us - node10) / roff = node10 / g := by
  subst enode10
  field_simp
  ring

/-- With P low and Q high, a ground resistance of ron·(us − ut)/(ut − us + uc + ut·ron/roff) puts exactly the threshold voltage ut across Q. -/
theorem voltage_across_q_equals_threshold_for_p_low_q_high (ron roff us uc ut : ℝ) (hron : 0 < ron) (hroff : 0 < roff) (hus : 0 < us) (huc : 0 < uc)
    (hut : 0 < ut)
    (hne : 1 / ron + 1 / roff + 1 / (ron * (us - ut) / (ut - us + uc + ut * ron / roff)) ≠ 0)
    (hne1 : ron * (us - ut) / (ut - us + uc + ut * ron / roff) ≠ 0)
    (hne2 : ut - us + uc + ut * ron / roff ≠ 0) :
    us - (uc / ron + us / roff) / (1 / ron + 1 / roff + 1 / (ron * (us - ut) / (ut - us + uc + ut * ron / roff))) = ut := by
  grind

/-- With both junctions high, a ground resistance of roff·(us − ut)/(2·ut − us + uc) puts exactly the threshold voltage ut across Q. -/
theorem voltage_across_q_equals_threshold_for_both_high (roff us uc ut : ℝ) (hroff : 0 < roff) (hus : 0 < us) (huc : 0 < uc) (hut : 0 < ut)
    (hne : 2 / roff + 1 / (roff * (us - ut) / (2 * ut - us + uc)) ≠ 0)
    (hne1 : roff * (us - ut) / (2 * ut - us + uc) ≠ 0) (hne2 : 2 * ut - us + uc ≠ 0) :
    us - (uc / roff + us / roff) / (2 / roff + 1 / (roff * (us - ut) / (2 * ut - us + uc))) = ut := by
  grind

/-- A parallel group of n inputs, m with resistance ron and the others with q·ron, has the total resistance ron·q/(n + m·(q − 1)). -/
theorem nor_input_group_resistance (ron n m q : ℝ) (hron : 0 < ron) (hn : 0 < n) (hm : 0 < m) (hq : 0 < q)
    (hne : m / ron + (n - m) / (q * ron) ≠ 0) (hne1 : n + m * (q - 1) ≠ 0) :
    1 / (m / ron + (n - m) / (q * ron)) = ron * q / (n + m * (q - 1)) := by
  grind

/-- With no line resistance and the full threshold allowed on a holding output, the supply voltage limits for holding with all inputs high and for switching with one input low differ by q·(q − 1)/(n·(q + n − 1)), in units of the output's threshold. -/
theorem nor_window_width_without_line_or_hold_margin (n q : ℝ) (hn : 0 < n) (hq : 0 < q) (hne : q + n - 1 ≠ 0) (hne1 : n * (q + n - 1) ≠ 0) :
    1 + q / n - (1 + q / (q + n - 1)) = q * (q - 1) / (n * (q + n - 1)) := by
  field_simp
  ring

/-- This rewrites the difference between the output's hold limit at the near end with all inputs high and its switching limit at the far end with one input low. Both are supply voltages in units of the output's threshold, and holding allows only the fraction et of that threshold. -/
theorem nor_window_width_with_line_and_hold_margin (n q et la : ℝ) (hn : 0 < n) (hq : 0 < q) (het : 0 < et) (hla : 0 < la)
    (hne : q + n - 1 ≠ 0) (hne1 : n * (q + n - 1) ≠ 0) :
    et * (1 + q / n) - (1 + la + q / (q + n - 1)) = q * (et * (q - 1) - (1 - et) * n) / (n * (q + n - 1)) - (1 - et) - la := by
  field_simp
  ring

end CircuitAlgebraOfImplyAndNor
